import Mathlib

/-!
# Band origins and differences in a Deslandres table

A Deslandres table lists the band origins of one electronic transition of a diatomic molecule, with rows labelled by the upper vibrational quantum number m = v′ and columns by the lower one, n = v″. Energies are wavenumbers; rotation and fine structure are neglected. Each level is an electronic term plus G(v) = ωₑ(v+½) − ωₑxₑ(v+½)², so band (m, n) has the origin nu = t + G′(m) − G″(n).

Here t = Tₑ is the upper minus the lower potential minimum. The constants wu and xu are ωₑ and the product ωₑxₑ of the upper state; wl and xl are those of the lower state. All five are positive. Further, s = v′ − v″ labels a sequence, sq is the origin of band (n+s, n), and k shifts the upper quantum number. Quantum numbers are treated as real. Finally, y and y + g are two bands' wavenumbers, whose reciprocals are vacuum wavelengths.
-/

open Real

namespace BandOriginsAndDifferencesInA

/-- The origin of band (m+1, n) minus that of band (m, n) is the upper-state vibrational quantum wu − 2·xu·(m+1), the same in every column. -/
theorem row_difference_eq_upper_quantum (t wu xu wl xl m n nu : ℝ) (ht : 0 < t) (hwu : 0 < wu) (hxu : 0 < xu) (hwl : 0 < wl)
    (hxl : 0 < xl)
    (enu : nu = t + wu * (m + 1 / 2) - xu * (m + 1 / 2) ^ 2 - wl * (n + 1 / 2) + xl * (n + 1 / 2) ^ 2) :
    t + wu * (m + 1 + 1 / 2) - xu * (m + 1 + 1 / 2) ^ 2 - wl * (n + 1 / 2) + xl * (n + 1 / 2) ^ 2 - nu = wu - 2 * xu * (m + 1) := by
  subst enu
  ring

/-- The origin of band (m, n) minus that of band (m, n+1) is the lower-state vibrational quantum wl − 2·xl·(n+1), the same in every row. -/
theorem column_difference_eq_lower_quantum (t wu xu wl xl m n nu : ℝ) (ht : 0 < t) (hwu : 0 < wu) (hxu : 0 < xu) (hwl : 0 < wl)
    (hxl : 0 < xl)
    (enu : nu = t + wu * (m + 1 / 2) - xu * (m + 1 / 2) ^ 2 - wl * (n + 1 / 2) + xl * (n + 1 / 2) ^ 2) :
    nu - (t + wu * (m + 1 / 2) - xu * (m + 1 / 2) ^ 2 - wl * (n + 1 + 1 / 2) + xl * (n + 1 + 1 / 2) ^ 2) = wl - 2 * xl * (n + 1) := by
  subst enu
  ring

/-- Within a column, the difference between neighbouring rows (higher m minus lower m) changes by −2·xu from one pair of rows to the next higher pair. -/
theorem change_of_row_difference (t wu xu wl xl m n nu : ℝ) (ht : 0 < t) (hwu : 0 < wu) (hxu : 0 < xu) (hwl : 0 < wl)
    (hxl : 0 < xl)
    (enu : nu = t + wu * (m + 1 / 2) - xu * (m + 1 / 2) ^ 2 - wl * (n + 1 / 2) + xl * (n + 1 / 2) ^ 2) :
    t + wu * (m + 2 + 1 / 2) - xu * (m + 2 + 1 / 2) ^ 2 - wl * (n + 1 / 2) + xl * (n + 1 / 2) ^ 2 - 2 * (t + wu * (m + 1 + 1 / 2) - xu * (m + 1 + 1 / 2) ^ 2 - wl * (n + 1 / 2) + xl * (n + 1 / 2) ^ 2) + nu = (-2) * xu := by
  subst enu
  ring

/-- Within a row, the difference between neighbouring columns (lower n minus higher n) changes by −2·xl from one pair of columns to the next higher pair. -/
theorem change_of_column_difference (t wu xu wl xl m n nu : ℝ) (ht : 0 < t) (hwu : 0 < wu) (hxu : 0 < xu) (hwl : 0 < wl)
    (hxl : 0 < xl)
    (enu : nu = t + wu * (m + 1 / 2) - xu * (m + 1 / 2) ^ 2 - wl * (n + 1 / 2) + xl * (n + 1 / 2) ^ 2) :
    2 * (t + wu * (m + 1 / 2) - xu * (m + 1 / 2) ^ 2 - wl * (n + 1 + 1 / 2) + xl * (n + 1 + 1 / 2) ^ 2) - (t + wu * (m + 1 / 2) - xu * (m + 1 / 2) ^ 2 - wl * (n + 2 + 1 / 2) + xl * (n + 2 + 1 / 2) ^ 2) - nu = (-2) * xl := by
  subst enu
  ring

/-- The origin of the 0–0 band is t plus the difference of the upper and lower zero-point terms, (wu − wl)/2 − (xu − xl)/4. -/
theorem zero_zero_band_origin (t wu xu wl xl : ℝ) (ht : 0 < t) (hwu : 0 < wu) (hxu : 0 < xu) (hwl : 0 < wl)
    (hxl : 0 < xl) :
    t + wu * (0 + 1 / 2) - xu * (0 + 1 / 2) ^ 2 - wl * (0 + 1 / 2) + xl * (0 + 1 / 2) ^ 2 = t + (wu - wl) / 2 - (xu - xl) / 4 := by
  ring

/-- The origin of band (m, n) is that of the 0–0 band, plus the upper-state vibrational excitation wu·m − xu·m·(m+1), minus the lower-state excitation wl·n − xl·n·(n+1). -/
theorem band_origin_from_zero_zero_band (t wu xu wl xl m n nu : ℝ) (ht : 0 < t) (hwu : 0 < wu) (hxu : 0 < xu) (hwl : 0 < wl)
    (hxl : 0 < xl)
    (enu : nu = t + wu * (m + 1 / 2) - xu * (m + 1 / 2) ^ 2 - wl * (n + 1 / 2) + xl * (n + 1 / 2) ^ 2) :
    nu = t + (wu - wl) / 2 - (xu - xl) / 4 + wu * m - xu * m * (m + 1) - wl * n + xl * n * (n + 1) := by
  subst enu
  ring

/-- The origin of band (m+1, n+1) minus that of band (m, n) is the upper-state quantum between levels m and m+1 minus the lower-state quantum between levels n and n+1. -/
theorem sequence_step_eq_difference_of_quanta (t wu xu wl xl m n nu : ℝ) (ht : 0 < t) (hwu : 0 < wu) (hxu : 0 < xu) (hwl : 0 < wl)
    (hxl : 0 < xl)
    (enu : nu = t + wu * (m + 1 / 2) - xu * (m + 1 / 2) ^ 2 - wl * (n + 1 / 2) + xl * (n + 1 / 2) ^ 2) :
    t + wu * (m + 1 + 1 / 2) - xu * (m + 1 + 1 / 2) ^ 2 - wl * (n + 1 + 1 / 2) + xl * (n + 1 + 1 / 2) ^ 2 - nu = wu - 2 * xu * (m + 1) - (wl - 2 * xl * (n + 1)) := by
  subst enu
  ring

/-- In the sequence v′ − v″ = s, the band origin changes by wu − wl − 2·s·xu − 2·(xu − xl)·(n+1) when the lower quantum number goes from n to n+1. -/
theorem sequence_step_in_terms_of_lower_quantum_number (t wu xu wl xl n s sq : ℝ) (ht : 0 < t) (hwu : 0 < wu) (hxu : 0 < xu) (hwl : 0 < wl)
    (hxl : 0 < xl)
    (esq : sq = t + wu * (n + s + 1 / 2) - xu * (n + s + 1 / 2) ^ 2 - wl * (n + 1 / 2) + xl * (n + 1 / 2) ^ 2) :
    t + wu * (n + 1 + s + 1 / 2) - xu * (n + 1 + s + 1 / 2) ^ 2 - wl * (n + 1 + 1 / 2) + xl * (n + 1 + 1 / 2) ^ 2 - sq = wu - wl - 2 * s * xu - 2 * (xu - xl) * (n + 1) := by
  subst esq
  ring

/-- The origin of band (m+k, n) is that of band (m, n) plus −2·k·xu·(m+½) + k·wu − k²·xu. This is the formula for band (m, n) with wu replaced by wu − 2·k·xu and t by t + k·wu − k²·xu. -/
theorem band_origin_with_shifted_upper_label (t wu xu wl xl m n k nu : ℝ) (ht : 0 < t) (hwu : 0 < wu) (hxu : 0 < xu) (hwl : 0 < wl)
    (hxl : 0 < xl)
    (enu : nu = t + wu * (m + 1 / 2) - xu * (m + 1 / 2) ^ 2 - wl * (n + 1 / 2) + xl * (n + 1 / 2) ^ 2) :
    t + wu * (m + k + 1 / 2) - xu * (m + k + 1 / 2) ^ 2 - wl * (n + 1 / 2) + xl * (n + 1 / 2) ^ 2 = nu - 2 * k * xu * (m + 1 / 2) + k * wu - k ^ 2 * xu := by
  subst enu
  ring

/-- For two bands at wavenumbers y and y + g, with y and g positive, the wavelength difference 1/y − 1/(y + g) is the wavenumber difference g divided by the product of the two wavenumbers. -/
theorem wavelength_difference_of_two_bands (y g : ℝ) (hy : 0 < y) (hg : 0 < g) :
    1 / y - 1 / (y + g) = g / (y * (y + g)) := by
  field_simp
  ring

end BandOriginsAndDifferencesInA
